import Mathlib

/-!
# Raman scattering: rotational invariants and depolarisation measured through a finite aperture

Randomly oriented molecules scatter independently, weakly and non-resonantly. Their real symmetric Raman tensor α has mean aa = tr(α)/3 and anisotropy gg² = [3tr(α²)−(tr α)²]/2. Its orientational average is ⟨αᵢⱼαₖₗ⟩ = λδᵢⱼδₖₗ + μ(δᵢₖδⱼₗ+δᵢₗδⱼₖ). For incident and scattered polarisations e₀ and e, the differential cross section is K[A+B(e·e₀)²], with K constant, A = 3gg² and B = 45aa²+gg². Further, JA = KA, JB = KB, th is the scattering angle, and r = A/(A+B) is the true depolarisation ratio. The total cross section is (8π/3)(3JA+JB).

In backscattering of a narrow, linearly polarised beam, an ideal objective collects a circular cone; w is the cosine of its half-angle in the sample. The cone-averaged signals behind a parallel and a crossed analyser are JA+JB·p and JA+JB·q, with p = (5+2w+w²)/8 and q = (1−w)²/24.
-/

open Real

namespace RamanScatteringRotationalInvariantsAndDepolarisation

/-- The coefficients λ = aa² − 2gg²/45 and μ = gg²/15 satisfy the contraction condition 9λ + 6μ = 9aa², whose right side is (tr α)². -/
theorem isotropic_coefficients_give_squared_trace (aa gg : ℝ) (haa : 0 < aa) (hgg : 0 < gg) :
    9 * (aa ^ 2 - 2 * gg ^ 2 / 45) + 6 * gg ^ 2 / 15 = 9 * aa ^ 2 := by
  ring

/-- The coefficients λ = aa² − 2gg²/45 and μ = gg²/15 satisfy the contraction condition 3λ + 12μ = 3aa² + 2gg²/3, whose right side is tr(α²). -/
theorem isotropic_coefficients_give_trace_of_square (aa gg : ℝ) (haa : 0 < aa) (hgg : 0 < gg) :
    3 * (aa ^ 2 - 2 * gg ^ 2 / 45) + 12 * gg ^ 2 / 15 = 3 * aa ^ 2 + 2 * gg ^ 2 / 3 := by
  ring

/-- With λ = aa² − 2gg²/45 and μ = gg²/15, the combination 45(λ + μ) equals B = 45aa² + gg². -/
theorem polarised_coefficient_from_isotropic_average (aa gg : ℝ) (haa : 0 < aa) (hgg : 0 < gg) :
    45 * (aa ^ 2 - 2 * gg ^ 2 / 45 + gg ^ 2 / 15) = 45 * aa ^ 2 + gg ^ 2 := by
  ring

/-- For natural incident light, the components A + B/2 normal to the scattering plane and A + B·cos²(th)/2 in it add up to (45aa² + 13gg² + B·cos²(th))/2, the Stokes parameter S₀ divided by K. -/
theorem natural_light_total_intensity (th aa gg : ℝ) (haa : 0 < aa) (hgg : 0 < gg) :
    3 * gg ^ 2 + (45 * aa ^ 2 + gg ^ 2) / 2 + (3 * gg ^ 2 + (45 * aa ^ 2 + gg ^ 2) * (cos th) ^ 2 / 2) = (45 * aa ^ 2 + 13 * gg ^ 2 + (45 * aa ^ 2 + gg ^ 2) * (cos th) ^ 2) / 2 := by
  ring

/-- The recorded ratio of crossed to parallel signal, (r + (1 − r)q)/(r + (1 − r)p), minus the true ratio r equals (1 − r)(q + r(1 − p))/(r + (1 − r)p), provided the denominator is non-zero. -/
theorem recorded_minus_true_depolarisation_ratio (w r : ℝ) (hw : 0 < w) (hr : 0 < r) (hne : r + (1 - r) * (5 + 2 * w + w ^ 2) / 8 ≠ 0) :
    (r + (1 - r) * (1 - w) ^ 2 / 24) / (r + (1 - r) * (5 + 2 * w + w ^ 2) / 8) - r = (1 - r) * ((1 - w) ^ 2 / 24 + r * (1 - (5 + 2 * w + w ^ 2) / 8)) / (r + (1 - r) * (5 + 2 * w + w ^ 2) / 8) := by
  grind

/-- The shortfall 1 − p of the parallel channel's weight from one equals (1 − w)(3 + w)/8. -/
theorem parallel_weight_deficit_factorises (w : ℝ) (hw : 0 < w) :
    1 - (5 + 2 * w + w ^ 2) / 8 = (1 - w) * (3 + w) / 8 := by
  ring

/-- The difference p − q between the weights of the parallel and crossed channels equals (7 + 4w + w²)/12. -/
theorem parallel_minus_crossed_weight (w : ℝ) (hw : 0 < w) :
    (5 + 2 * w + w ^ 2) / 8 - (1 - w) ^ 2 / 24 = (7 + 4 * w + w ^ 2) / 12 := by
  ring

/-- The sum of (1 − 3q) times the parallel signal and (3p − 1) times the crossed signal, divided by p − q = (7 + 4w + w²)/12, equals 3JA + JB. This is the total cross section divided by 8π/3. -/
theorem total_cross_section_from_two_signals (JA JB w : ℝ) (hJA : 0 < JA) (hJB : 0 < JB) (hw : 0 < w) :
    ((1 - 3 * (1 - w) ^ 2 / 24) * (JA + JB * (5 + 2 * w + w ^ 2) / 8) + (3 * (5 + 2 * w + w ^ 2) / 8 - 1) * (JA + JB * (1 - w) ^ 2 / 24)) / ((7 + 4 * w + w ^ 2) / 12) = 3 * JA + JB := by
  field_simp
  ring

/-- For positive aa and gg, inserting the true depolarisation ratio r = 3gg²/(45aa² + 4gg²) into 45r/(3 − 4r) gives gg²/aa². -/
theorem invariant_ratio_from_depolarisation_ratio (aa gg : ℝ) (haa : 0 < aa) (hgg : 0 < gg)
    (hne : 3 - 4 * (3 * gg ^ 2 / (45 * aa ^ 2 + 4 * gg ^ 2)) ≠ 0) :
    45 * (3 * gg ^ 2 / (45 * aa ^ 2 + 4 * gg ^ 2)) / (3 - 4 * (3 * gg ^ 2 / (45 * aa ^ 2 + 4 * gg ^ 2))) = gg ^ 2 / aa ^ 2 := by
  field_simp
  ring

/-- The total cross section computed without aperture correction, from the parallel signal plus twice the crossed one, stands to the true one in the ratio (3r + (1 − r)(p + 2q))/(1 + 2r). This ratio equals 1 − [(1 − r)/(1 + 2r)]·(1 − w)(7 + 5w)/24. -/
theorem uncorrected_over_true_total_cross_section (w r : ℝ) (hw : 0 < w) (hr : 0 < r) :
    (3 * r + (1 - r) * ((5 + 2 * w + w ^ 2) / 8 + 2 * (1 - w) ^ 2 / 24)) / (1 + 2 * r) = 1 - (1 - r) / (1 + 2 * r) * (1 - w) * (7 + 5 * w) / 24 := by
  field_simp
  ring

end RamanScatteringRotationalInvariantsAndDepolarisation
